import Mathlib

/-!
# Diffusion of charge and spin in a metal with a spherical Fermi surface

Electrons in a bulk metal with a spherical Fermi surface undergo elastic, direction-randomising collisions. With Fermi speed v and collision time t, the mean free path is ℓ = vt and the diffusion constant is D = v²t/3. The conductivity is q²ND, with q the elementary charge and N the density of states at the Fermi level, counting both spins.

The first theorem takes a parabolic band with mass M and Fermi energy W (ħ = 1): the electron density is n = (√(2MW))³/(3π²), N = dn/dW and v² = 2W/M.

In the second, a is the probability that a collision randomises the spin, and u is the cosine between the velocity and the x axis. The spin density s(x,u), with angular mean s̄, obeys ℓu ∂s/∂x = −(s − (1 − a)s̄). For a decay s = f(u)exp(−x/L), with f normalised to angular mean 1, k denotes ℓ/L.
-/

open Real

namespace DiffusionOfChargeAndSpinIn

/-- For a parabolic band, the density of states dn/dW times the diffusion constant (2W/M)t/3 equals nt/M, the Drude conductivity divided by q². -/
theorem density_of_states_mul_diffusion_constant_eq_drude_form (W M t : ℝ) (hW : 0 < W) (hM : 0 < M) (ht : 0 < t) :
    deriv (fun W ↦ (√(2 * M * W)) ^ 3 / (3 * π ^ 2)) W * (2 * W / M) * t / 3 = (√(2 * M * W)) ^ 3 / (3 * π ^ 2) * t / M := by
  have hder : HasDerivAt (fun W ↦ (√(2 * M * W)) ^ 3 / (3 * π ^ 2)) _ W :=
    ((((hasDerivAt_id' _).const_mul (2 * M)).sqrt (by positivity)).fun_pow 3).div_const (3 * π ^ 2)
  rw [hder.deriv]
  grind

/-- For positive k, u and a with ku ≠ 1, the angular profile f = (1 − a)/(1 − ku) satisfies −kuf = −(f − (1 − a)), the transport equation for an exponentially decaying spin density. -/
theorem angular_profile_solves_spin_transport_equation (k u a : ℝ) (hk : 0 < k) (hu : 0 < u) (ha : 0 < a) (hne : 1 - k * u ≠ 0) :
    (-k) * u * (1 - a) / (1 - k * u) = -((1 - a) / (1 - k * u) - (1 - a)) := by
  field_simp
  ring

end DiffusionOfChargeAndSpinIn
